import Mathlib

/-!
# Decomposition of N₂O: a two-molecule cell and the bulk gas

N₂O decomposes irreversibly in a closed, well-mixed gas at constant volume and temperature. Each molecule dissociates into N₂ and O at rate ks, and O attacks N₂O with total coefficient kₐ, giving 2NO or N₂+O₂. The initial N₂O number density is n₀.

A two-molecule cell starts in state 0 (2N₂O), passes at rate 2·ks to state 1 (N₂O+N₂+O), and finishes by attack at rate gs = kₐn₀/2; a second dissociation is excluded. At time t, P0s and P1s are the probabilities of states 0 and 1, and Fs is the probability of having finished.

In the bulk gas, with mass-action kinetics, u is the number of dissociations so far and yS the number of O atoms present, both per initial N₂O molecule; es = ks/(kₐn₀).
-/

open Real

namespace DecompositionOfNOATwo

/-- The probability P0s = exp(−2·ks·t) of state 0 has time derivative −2·ks·P0s. -/
theorem initial_state_probability_solves_master_equation (ks t P0s : ℝ) (hks : 0 < ks) (ht : 0 < t) (eP0s : P0s = exp ((-2) * ks * t)) :
    deriv (fun t ↦ exp ((-2) * ks * t)) t = (-2) * ks * P0s := by
  subst eP0s
  have hder : HasDerivAt (fun t ↦ exp ((-2) * ks * t)) _ t :=
    ((hasDerivAt_id' _).const_mul ((-2) * ks)).exp
  rw [hder.deriv]
  ring

/-- For gs ≠ 2·ks, the probability P1s = 2·ks·(exp(−2·ks·t) − exp(−gs·t))/(gs − 2·ks) of state 1 has time derivative 2·ks·P0s − gs·P1s, the gain by dissociation minus the loss by attack. -/
theorem intermediate_state_probability_solves_master_equation (ks gs t P0s P1s : ℝ) (hks : 0 < ks) (hgs : 0 < gs) (ht : 0 < t) (hne : gs - 2 * ks ≠ 0)
    (eP0s : P0s = exp ((-2) * ks * t))
    (eP1s : P1s = 2 * ks * (exp ((-2) * ks * t) - exp ((-gs) * t)) / (gs - 2 * ks)) :
    deriv (fun t ↦ 2 * ks * (exp ((-2) * ks * t) - exp ((-gs) * t)) / (gs - 2 * ks)) t = 2 * ks * P0s - gs * P1s := by
  subst eP1s eP0s
  have hder : HasDerivAt (fun t ↦ 2 * ks * (exp ((-2) * ks * t) - exp ((-gs) * t)) / (gs - 2 * ks)) _ t :=
    ((((hasDerivAt_id' _).const_mul ((-2) * ks)).exp.fun_sub ((hasDerivAt_id' _).const_mul (-gs)).exp).const_mul (2 * ks)).div_const (gs - 2 * ks)
  rw [hder.deriv]
  field_simp
  ring

/-- For gs ≠ 2·ks, the probability of having finished, 1 − (gs·exp(−2·ks·t) − 2·ks·exp(−gs·t))/(gs − 2·ks), has time derivative gs·P1s. -/
theorem finished_probability_grows_by_attack (ks gs t P1s : ℝ) (hks : 0 < ks) (hgs : 0 < gs) (ht : 0 < t) (hne : gs - 2 * ks ≠ 0)
    (eP1s : P1s = 2 * ks * (exp ((-2) * ks * t) - exp ((-gs) * t)) / (gs - 2 * ks)) :
    deriv (fun t ↦ 1 - (gs * exp ((-2) * ks * t) - 2 * ks * exp ((-gs) * t)) / (gs - 2 * ks)) t = gs * P1s := by
  subst eP1s
  have hder : HasDerivAt (fun t ↦ 1 - (gs * exp ((-2) * ks * t) - 2 * ks * exp ((-gs) * t)) / (gs - 2 * ks)) _ t :=
    (((((hasDerivAt_id' _).const_mul ((-2) * ks)).exp.const_mul gs).fun_sub (((hasDerivAt_id' _).const_mul (-gs)).exp.const_mul (2 * ks))).div_const (gs - 2 * ks)).const_sub 1
  rw [hder.deriv]
  ring

/-- For gs ≠ 2·ks, the closed-form probabilities of state 0, of state 1 and of having finished add up to 1. -/
theorem cell_probabilities_sum_to_one (ks gs t Fs P0s P1s : ℝ) (hks : 0 < ks) (hgs : 0 < gs) (ht : 0 < t)
    (hne : gs - 2 * ks ≠ 0)
    (eFs : Fs = 1 - (gs * exp ((-2) * ks * t) - 2 * ks * exp ((-gs) * t)) / (gs - 2 * ks))
    (eP0s : P0s = exp ((-2) * ks * t))
    (eP1s : P1s = 2 * ks * (exp ((-2) * ks * t) - exp ((-gs) * t)) / (gs - 2 * ks)) :
    P0s + P1s + Fs = 1 := by
  subst eP1s eP0s eFs
  field_simp
  ring

/-- In the bulk gas, the number of O atoms per initial molecule, yS = es·(1 − exp(−u/es)), has derivative 1 − yS/es with respect to u, the number of dissociations per initial molecule. -/
theorem bulk_oxygen_atoms_solve_rate_equation_in_dissociation_number (u es yS : ℝ) (hu : 0 < u) (hes : 0 < es) (eyS : yS = es * (1 - exp ((-u) / es))) :
    deriv (fun u ↦ es * (1 - exp ((-u) / es))) u = 1 - yS / es := by
  subst eyS
  have hder : HasDerivAt (fun u ↦ es * (1 - exp ((-u) / es))) _ u :=
    (((hasDerivAt_id' _).fun_neg.div_const es).exp.const_sub 1).const_mul es
  rw [hder.deriv]
  field_simp
  ring

end DecompositionOfNOATwo
